import Mathlib

/-!
# Bottom-up filling of a via: limiting current and shortest fill time

A via of depth Ls is plated with copper from the bottom up; its sidewalls are inert and all current deposits metal. Ions diffuse steadily, in one dimension, with constant coefficient Ds through an external layer of equivalent thickness ds and the unfilled depth xs. The concentration is cs in the bath and cb at the bottom. The limiting current (cb = 0) is Ks/(xs + ds), where Ks = zFA·Ds·cs (z electrons per ion, Faraday constant F, cross-section A). With ks = Ω·Ds·cs (Ω the metal's molar volume), the shortest fill time is (Ls²/2 + ds·Ls)/ks, and the speed-up over the best constant current is G = 1 + Ls/(Ls + 2·ds). The readings i1 and i2 are limiting currents at unfilled depths Ls and ls, with relative errors e1 and e2. Qs = zFA·Ls/Ω is the charge for a complete fill.
-/

open Real

namespace BottomUpFillingOfAVia

/-- If the flux J = Ds·(cs − cb)/(xs + ds) crosses the external layer, leaving the concentration cs − J·ds/Ds at the mouth, then the diffusive flux from the mouth to the bottom also equals J. -/
theorem via_flux_matches_external_layer_flux (ds xs Ds cs cb : ℝ) (hds : 0 < ds) (hxs : 0 < xs) (hDs : 0 < Ds) (hcs : 0 < cs)
    (hcb : 0 < cb) :
    Ds * (cs - Ds * (cs - cb) / (xs + ds) * ds / Ds - cb) / xs = Ds * (cs - cb) / (xs + ds) := by
  field_simp
  ring

/-- At t = (Ls²/2 + ds·Ls)/ks, the expression (Ls + ds)² − 2·ks·t for the squared diffusion path under the fastest ramp equals ds², its value for a full via. -/
theorem squared_diffusion_path_at_shortest_fill_time (Ls ds ks : ℝ) (hLs : 0 < Ls) (hds : 0 < ds) (hks : 0 < ks) :
    (Ls + ds) ^ 2 - 2 * ks * (Ls ^ 2 / 2 + ds * Ls) / ks = ds ^ 2 := by
  field_simp
  ring

/-- If r ≠ 1 is the ratio of the limiting current at unfilled depth ls to that at Ls, then (Ls − r·ls)/(r − 1) equals the layer thickness ds. -/
theorem layer_thickness_from_limiting_current_ratio (Ls ls ds Ks : ℝ) (hLs : 0 < Ls) (hls : 0 < ls) (hds : 0 < ds) (hKs : 0 < Ks)
    (hne : Ks / (ls + ds) / (Ks / (Ls + ds)) - 1 ≠ 0) :
    (Ls - ls * (Ks / (ls + ds)) / (Ks / (Ls + ds))) / (Ks / (ls + ds) / (Ks / (Ls + ds)) - 1) = ds := by
  grind

/-- The depth difference Ls − ls, divided by the nonzero difference of the reciprocal limiting currents at Ls and ls, equals the prefactor Ks, whatever the layer thickness. -/
theorem prefactor_from_reciprocal_limiting_currents (Ls ls ds Ks : ℝ) (hLs : 0 < Ls) (hls : 0 < ls) (hds : 0 < ds) (hKs : 0 < Ks)
    (hne : 1 / (Ks / (Ls + ds)) - 1 / (Ks / (ls + ds)) ≠ 0) :
    (Ls - ls) / (1 / (Ks / (Ls + ds)) - 1 / (Ks / (ls + ds))) = Ks := by
  grind

/-- With the values of ds and ks inferred from i1, i2 and Qs inserted, the expression for the shortest fill time equals Qs·(w/i1 + (1 − w)/i2), where w = (Ls/2 − ls)/(Ls − ls). -/
theorem shortest_fill_time_from_two_currents_and_charge (Ls ls Qs i1 i2 : ℝ) (hLs : 0 < Ls) (hls : 0 < ls) (hQs : 0 < Qs) (hi1 : 0 < i1)
    (hi2 : 0 < i2) (hne : Ls * (Ls - ls) ≠ 0) (hne1 : i2 / i1 - 1 ≠ 0) (hne2 : Ls - ls ≠ 0) :
    (Ls ^ 2 / 2 + Ls * (Ls - ls * i2 / i1) / (i2 / i1 - 1)) * Qs * (1 / i1 - 1 / i2) / (Ls * (Ls - ls)) = Qs * ((Ls / 2 - ls) / (Ls - ls) / i1 + (1 - (Ls / 2 - ls) / (Ls - ls)) / i2) := by
  grind

/-- The derivative of ln G with respect to ds, multiplied by the first-order error (Ls + ds)(ls + ds)(e1 − e2)/(Ls − ls) of the layer thickness, equals (1 − p)(e2 − e1), where p = G·(Ls/2 − ls)/(Ls − ls). -/
theorem first_order_relative_error_of_speed_up (Ls ls ds e1 e2 : ℝ) (hLs : 0 < Ls) (hls : 0 < ls) (hds : 0 < ds) (hne : Ls - ls ≠ 0) :
    deriv (fun ds ↦ log (1 + Ls / (Ls + 2 * ds))) ds * (Ls + ds) * (ls + ds) / (Ls - ls) * (e1 - e2) = (1 - (Ls / 2 - ls) / (Ls - ls) * (1 + Ls / (Ls + 2 * ds))) * (e2 - e1) := by
  have hder : HasDerivAt (fun ds ↦ log (1 + Ls / (Ls + 2 * ds))) _ ds :=
    (((hasDerivAt_const _ Ls).fun_div (((hasDerivAt_id' _).const_mul 2).const_add Ls) (by positivity)).const_add 1).log (by positivity)
  rw [hder.deriv]
  field_simp
  ring

/-- The logarithmic derivative of Ls²/2 + ds·Ls, the numerator of the shortest fill time, with respect to the layer thickness ds is 1/(Ls/2 + ds). -/
theorem fill_time_sensitivity_to_layer_thickness (Ls ds : ℝ) (hLs : 0 < Ls) (hds : 0 < ds) :
    deriv (fun ds ↦ log (Ls ^ 2 / 2 + ds * Ls)) ds = 1 / (Ls / 2 + ds) := by
  have hder : HasDerivAt (fun ds ↦ log (Ls ^ 2 / 2 + ds * Ls)) _ ds :=
    (((hasDerivAt_id' _).mul_const Ls).const_add (Ls ^ 2 / 2)).log (by positivity)
  rw [hder.deriv]
  field_simp

end BottomUpFillingOfAVia
